import Mathlib

/-!
# Exponent relations in the Hertz–Millis theory of a metal near magnetic order

A metal in d dimensions near a magnetic quantum critical point has a Landau-damped order parameter φ with dynamic exponent z (3 for a ferromagnet, 2 for an antiferromagnet) and a local interaction u(φ²)². The theorems are algebraic identities between exponents, with d and z positive reals.

Rescaling lengths by b and imaginary time by b^z gives φ the factor b^((2−d−z)/2). Let T be the temperature, r the distance from the critical point, g ∝ u the Hartree coupling, s = (d+z−2)/z and p = (d−z)/z. The self-consistent Hartree approximation for d = 3 gives an inverse squared correlation length Δ ∝ T^s at r = 0 and low T, and an ordering temperature T_c ∝ (|r|/g)^(1/s) for small negative r. For d ≠ z, the singular part of the Gaussian specific heat divided by temperature, C/T, is proportional to T^p.
-/

open Real

namespace ExponentRelationsInTheHertzMillis

/-- The exponent d + z of the space-time volume and the exponents (2−d−z)/2 of four fields add up to 4 − d − z, the scaling exponent of the quartic coupling u. -/
theorem quartic_coupling_scaling_exponent (d z : ℝ) (hd : 0 < d) (hz : 0 < z) :
    d + z + 4 * (2 - d - z) / 2 = 4 - d - z := by
  ring

/-- With Δ ∝ T^s, the temperature exponent s − 2/z of the ratio Δ/T^(2/z) equals (d+z−4)/z. -/
theorem scaled_inverse_squared_correlation_length_exponent (d z : ℝ) (hd : 0 < d) (hz : 0 < z) :
    (d + z - 2) / z - 2 / z = (d + z - 4) / z := by
  ring

/-- For s ≠ 0, z/2 − (d+z−4)/(2s) equals z/(d+z−2), which is 1/s. The left side is the exponent of |r| in the scaling form T_c = |r|^(z/2) Φ(g|r|^((d+z−4)/2)) when Φ(X) ∝ X^(−1/s). -/
theorem ordering_temperature_exponent_matches_scaling_form (d z : ℝ) (hd : 0 < d) (hz : 0 < z) (hne : 2 * (d + z - 2) / z ≠ 0)
    (hne1 : d + z - 2 ≠ 0) :
    z / 2 - (d + z - 4) / (2 * (d + z - 2) / z) = z / (d + z - 2) := by
  field_simp
  ring

/-- The exponent 2s − 2 of the correction to C/T from the temperature dependence of Δ equals the Gaussian exponent p = (d−z)/z plus (d+z−4)/z. -/
theorem hartree_specific_heat_correction_exponent (d z : ℝ) (hd : 0 < d) (hz : 0 < z) :
    2 * (d + z - 2) / z - 2 = (d - z) / z + (d + z - 4) / z := by
  field_simp
  ring

end ExponentRelationsInTheHertzMillis
